import Mathlib

/-!
# Low-energy scattering of aligned dipoles: a Bessel derivative and a partial-wave term

Two particles of reduced mass μ, with electric dipoles d aligned along z, collide at small wave number k. Outside a core, their interaction d²(1−3cos²θ)/(4πε₀r³) is treated in the first Born approximation; D = μd²/(4πε₀ħ²) is the dipolar length.

The Born amplitude contains the integral of j₂(x)/x, where x = qr is wave-vector transfer times separation. The spherical Bessel functions are j₁(x) = sin(x)/x² − cos(x)/x and j₂(x) = (3/x³−1/x)sin(x) − 3cos(x)/x².

The orbital angular momentum l is treated as a real variable. The couplings l→l+2 and l+2→l together contribute 32I²W, in units of (kD)², to the sum of squared T-matrix elements that determines the direction-averaged cross section. Here I = 1/(6(l+1)(l+2)) is the radial integral ∫₀^∞ jₗ₊₂(kr)jₗ(kr)dr/r, and W = 3(l+1)(l+2)/(10(2l+3)) is the angular sum Σₘ|⟨l+2,m|P₂(cosθ)|l,m⟩|², with P₂ the Legendre polynomial. Both values are taken as given.
-/

open Real

namespace LowEnergyScatteringOfAlignedDipoles

/-- For x > 0, the derivative of j₁(x)/x with respect to x is −j₂(x)/x, with both spherical Bessel functions written out in sines and cosines. -/
theorem deriv_j1_div_x_eq_neg_j2_div_x (x : ℝ) (hx : 0 < x) :
    deriv (fun x ↦ (sin x / x ^ 2 - cos x / x) / x) x = (-((3 / x ^ 3 - 1 / x) * sin x - 3 * cos x / x ^ 2)) / x := by
  have hder : HasDerivAt (fun x ↦ (sin x / x ^ 2 - cos x / x) / x) _ x :=
    (((hasDerivAt_id' _).sin.fun_div ((hasDerivAt_id' _).fun_pow 2) (by positivity)).fun_sub ((hasDerivAt_id' _).cos.fun_div (hasDerivAt_id' _) (by positivity))).fun_div (hasDerivAt_id' _) (by positivity)
  rw [hder.deriv]
  field_simp
  ring

/-- For l > 0, the term 32I²W of the couplings between partial waves l and l+2, with the closed forms of I and W inserted, equals (4/15)[1/((l+1)(2l+3)) − 1/((l+2)(2l+3))]. -/
theorem off_diagonal_partial_wave_term_eq_difference_of_fractions (l : ℝ) (hl : 0 < l) :
    32 / (6 * (l + 1) * (l + 2)) ^ 2 * 3 * (l + 1) * (l + 2) / (10 * (2 * l + 3)) = 4 / 15 * (1 / ((l + 1) * (2 * l + 3)) - 1 / ((l + 2) * (2 * l + 3))) := by
  field_simp
  ring

end LowEnergyScatteringOfAlignedDipoles
